import Mathlib

/-!
# Dopant diffusion by interstitials and vacancies out of equilibrium

A dilute dopant diffuses only as dopant–interstitial and dopant–vacancy pairs. Pairing is in local equilibrium, doping is intrinsic, and the defect concentrations are uniform in depth. For interstitials (I) and vacancies (V), mobI and mobV are the pair diffusivities, bindI and bindV the pairing coefficients (pair concentration divided by the product of dopant and defect concentrations), conI and conV the defect concentrations, and eqI and eqV their equilibrium values. Dneq is the dopant diffusivity and Deq its equilibrium value. The interstitial share of Deq is frac, also written g. The ratios conI/eqI and conV/eqV are x and y, and q is a given value of Dneq/Deq. For a buried dopant layer, sv is the initial variance of the depth profile, sa the variance after an anneal with defect injection, and sb that after an equally long inert anneal.
-/

open Real

namespace DopantDiffusionByInterstitialsAndVacancies

/-- The dopant diffusivity divided by its equilibrium value is the weighted sum of the interstitial and vacancy concentration ratios. The weights are the interstitial fraction at equilibrium and its complement. -/
theorem relative_diffusivity_eq_weighted_defect_ratios (mobI mobV bindI bindV conI conV eqI eqV Deq Dneq frac : ℝ) (hmobI : 0 < mobI)
    (hmobV : 0 < mobV) (hbindI : 0 < bindI) (hbindV : 0 < bindV) (hconI : 0 < conI)
    (hconV : 0 < conV) (heqI : 0 < eqI) (heqV : 0 < eqV)
    (eDeq : Deq = mobI * bindI * eqI + mobV * bindV * eqV)
    (eDneq : Dneq = mobI * bindI * conI + mobV * bindV * conV)
    (efrac : frac = mobI * bindI * eqI / Deq) :
    Dneq / Deq = frac * conI / eqI + (1 - frac) * conV / eqV := by
  subst efrac eDneq eDeq
  field_simp
  ring

/-- The relative diffusivity minus the interstitial fraction equals the interstitial fraction times the relative interstitial excess, x − 1, plus the vacancy fraction times the vacancy ratio y. -/
theorem relative_diffusivity_sub_interstitial_fraction (g x y : ℝ) (hg : 0 < g) (hx : 0 < x) (hy : 0 < y) :
    g * x + (1 - g) * y - g = g * (x - 1) + (1 - g) * y := by
  ring

/-- The relative diffusivity minus the vacancy fraction equals the interstitial fraction times the interstitial ratio x, plus the vacancy fraction times the relative vacancy excess, y − 1. -/
theorem relative_diffusivity_sub_vacancy_fraction (g x y : ℝ) (hg : 0 < g) (hx : 0 < x) (hy : 0 < y) :
    g * x + (1 - g) * y - (1 - g) = g * x + (1 - g) * (y - 1) := by
  ring

/-- With vacancies at their equilibrium concentration and an interstitial ratio of 1 − (1 − q)/g, the relative diffusivity is q. -/
theorem relative_diffusivity_with_equilibrium_vacancies (g q : ℝ) (hg : 0 < g) (hq : 0 < q) :
    g * (1 - (1 - q) / g) + (1 - g) = q := by
  field_simp
  ring

/-- When the interstitial ratio is the reciprocal of the vacancy ratio y, the relative diffusivity minus one factors into (y − 1)((1 − g)y − g)/y. -/
theorem relative_diffusivity_sub_one_factorization (g y : ℝ) (hg : 0 < g) (hy : 0 < y) :
    g / y + (1 - g) * y - 1 = (y - 1) * ((1 - g) * y - g) / y := by
  field_simp
  ring

/-- The derivative of the ratio of the two variance increases, (sa − sv)/(sb − sv), with respect to the shared initial variance sv is (sa − sb)/(sb − sv)². -/
theorem deriv_variance_increase_ratio_wrt_initial_variance (sa sb sv : ℝ) (hsa : 0 < sa) (hsb : 0 < sb) (hsv : 0 < sv) (hne : sb - sv ≠ 0)
    (hne1 : (sb - sv) ^ 2 ≠ 0) :
    deriv (fun sv ↦ (sa - sv) / (sb - sv)) sv = (sa - sb) / (sb - sv) ^ 2 := by
  have hder : HasDerivAt (fun sv ↦ (sa - sv) / (sb - sv)) _ sv :=
    ((hasDerivAt_id' _).const_sub sa).fun_div ((hasDerivAt_id' _).const_sub sb) hne
  rw [hder.deriv]
  ring

end DopantDiffusionByInterstitialsAndVacancies
